import Mathlib

/-!
# Temperature dependence of ammonia coverage and reaction rate in catalysed silica atomic layer deposition

In the SiCl₄ half-cycle of ammonia-catalysed silica deposition, each unreacted silanol binds at most one NH₃. The sites are equivalent, independent and in equilibrium with the gas, and only silanols holding NH₃ react. The coverage is the Langmuir isotherm θ = Kp/(1 + Kp), with ammonia pressure p and K = K₀·exp(Q/RT). The rate per unreacted silanol is r = A·exp(−E/RT)·θ, with the constant SiCl₄ pressure absorbed in A. The parameters A, K₀, E and Q do not depend on the temperature T.

In the theorems, u is 1/(RT), with R the gas constant; qq is the molar heat Q released on adsorption; ee is the molar barrier E of the catalysed step; b is the dimensionless product K₀p. All four are positive. The coverage θ at u is ths = b·exp(qq·u)/(1 + b·exp(qq·u)). Derivatives are taken with respect to u at fixed pressure.
-/

open Real

namespace TemperatureDependenceOfAmmoniaCoverageAnd

/-- The derivative of the Langmuir ammonia coverage θ with respect to u = 1/(RT) equals Q·θ·(1 − θ). -/
theorem langmuir_coverage_derivative_in_inverse_temperature (u qq b ths : ℝ) (hu : 0 < u) (hqq : 0 < qq) (hb : 0 < b)
    (eths : ths = b * exp (qq * u) / (1 + b * exp (qq * u))) :
    deriv (fun u ↦ b * exp (qq * u) / (1 + b * exp (qq * u))) u = qq * ths * (1 - ths) := by
  subst eths
  have hder : HasDerivAt (fun u ↦ b * exp (qq * u) / (1 + b * exp (qq * u))) _ u :=
    (((hasDerivAt_id' _).const_mul qq).exp.const_mul b).fun_div ((((hasDerivAt_id' _).const_mul qq).exp.const_mul b).const_add 1) (by positivity)
  rw [hder.deriv]
  field_simp

/-- The derivative of ln(r/A) = −E·u + ln θ with respect to u = 1/(RT) equals Q·(1 − θ) − E, where θ is the Langmuir ammonia coverage. -/
theorem log_rate_derivative_in_inverse_temperature (u ee qq b ths : ℝ) (hu : 0 < u) (hee : 0 < ee) (hqq : 0 < qq) (hb : 0 < b)
    (eths : ths = b * exp (qq * u) / (1 + b * exp (qq * u))) :
    deriv (fun u ↦ (-ee) * u + log (b * exp (qq * u) / (1 + b * exp (qq * u)))) u = qq * (1 - ths) - ee := by
  subst eths
  have hder : HasDerivAt (fun u ↦ (-ee) * u + log (b * exp (qq * u) / (1 + b * exp (qq * u)))) _ u :=
    ((hasDerivAt_id' _).const_mul (-ee)).fun_add (((((hasDerivAt_id' _).const_mul qq).exp.const_mul b).fun_div ((((hasDerivAt_id' _).const_mul qq).exp.const_mul b).const_add 1) (by positivity)).log (by positivity))
  rw [hder.deriv]
  field_simp
  ring

end TemperatureDependenceOfAmmoniaCoverageAnd
